import Mathlib

/-!
# Spectator shifts in the energy denominators of multireference Møller–Plesset theory

Two distant, non-interacting fragments are treated in uncontracted second-order multireference Møller–Plesset theory (MRMP2), with a projected Fock operator as zeroth-order Hamiltonian. When one fragment is excited, each determinant in the reference of the other, the spectator, shifts the energy denominator. The second-order energy contains the reciprocal denominators averaged with these determinants' squared coefficients.

Ds is the isolated fragment's denominator: the Fock eigenvalue of an excited determinant minus the reference's Fock expectation value. The shift xi is the Fock eigenvalue of a spectator determinant minus the spectator's Fock expectation value.

In a two-electron model of Li₂, the spectator's reference mixes the closed shells g² and u² with weights 1 − ws and ws. Gs = 2(ε_u − ε_g) is the difference of their Fock eigenvalues, ε being orbital energies. Their shifts are −ws·Gs and (1 − ws)·Gs, with variance ws(1 − ws)Gs².
-/

open Real

namespace SpectatorShiftsInTheEnergyDenominators

/-- For positive Ds and xi, the reciprocal of the shifted denominator Ds + xi equals the isolated fragment's value 1/Ds, plus the linear term −xi/Ds², plus the exact remainder xi²/(Ds²(Ds + xi)). -/
theorem shifted_reciprocal_denominator_first_order_with_remainder (Ds xi : ℝ) (hDs : 0 < Ds) (hxi : 0 < xi) :
    1 / (Ds + xi) = 1 / Ds - xi / Ds ^ 2 + xi ^ 2 / (Ds ^ 2 * (Ds + xi)) := by
  field_simp
  ring

/-- For positive Ds and xi, the reciprocal of the shifted denominator Ds + xi equals its expansion through third order in the spectator shift xi plus the exact remainder xi⁴/(Ds⁴(Ds + xi)). -/
theorem shifted_reciprocal_denominator_third_order_with_remainder (Ds xi : ℝ) (hDs : 0 < Ds) (hxi : 0 < xi) :
    1 / (Ds + xi) = 1 / Ds - xi / Ds ^ 2 + xi ^ 2 / Ds ^ 3 - xi ^ 3 / Ds ^ 4 + xi ^ 4 / (Ds ^ 4 * (Ds + xi)) := by
  field_simp
  ring

/-- For positive Ds, Gs and ws and nonzero shifted denominators, the reciprocal denominator averaged over the spectator's determinants g² and u², minus the isolated value 1/Ds, equals the variance ws(1 − ws)Gs² divided by the product of Ds and the two shifted denominators. -/
theorem two_determinant_spectator_change_in_mean_reciprocal_denominator (Ds Gs ws : ℝ) (hDs : 0 < Ds) (hGs : 0 < Gs) (hws : 0 < ws) (hne : Ds - ws * Gs ≠ 0)
    (hne1 : Ds + (1 - ws) * Gs ≠ 0) (hne2 : Ds * (Ds - ws * Gs) * (Ds + (1 - ws) * Gs) ≠ 0) :
    (1 - ws) / (Ds - ws * Gs) + ws / (Ds + (1 - ws) * Gs) - 1 / Ds = ws * (1 - ws) * Gs ^ 2 / (Ds * (Ds - ws * Gs) * (Ds + (1 - ws) * Gs)) := by
  field_simp
  ring

end SpectatorShiftsInTheEnergyDenominators
